import Mathlib

/-!
# Structure factor of an unstable solid solution with thermal noise

A binary solid solution is held at constant temperature from time t = 0. Its free energy is the volume integral of f(c) + kap·|∇c|², with c the composition. Composition fluctuations are treated to linear order, with conserved thermal noise. The second derivative of f at the mean composition is −a, with a > 0. M is the constant mobility, th is k_B·T, and k is the wavenumber in radians per length.

At wavenumber k, S0 is the structure factor at t = 0 and Sk the one at time t. Rk is the amplification rate of a Fourier amplitude, and STk = th/(−a + 2·kap·k²) is the constant solution of the equation of motion.

For readings of the structure factor at times 0, Δ and 2Δ, p is the constant solution, q the initial structure factor minus p, and z = exp(2RΔ), with R the amplification rate.
-/

open Real

namespace StructureFactorOfAnUnstableSolid

/-- Where −a + 2·kap·k² is not zero, the structure factor STk + (S0 − STk)·exp(2·Rk·t) has the time derivative 2·Rk·Sk + 2·M·th·k². -/
theorem structure_factor_satisfies_equation_of_motion (k M kap a th S0 t Rk STk Sk : ℝ) (hk : 0 < k) (hM : 0 < M) (hkap : 0 < kap) (ha : 0 < a)
    (hth : 0 < th) (hS0 : 0 < S0) (ht : 0 < t) (hne : (-a) + 2 * kap * k ^ 2 ≠ 0)
    (eRk : Rk = (-M) * k ^ 2 * ((-a) + 2 * kap * k ^ 2))
    (eSTk : STk = th / ((-a) + 2 * kap * k ^ 2))
    (eSk : Sk = STk + (S0 - STk) * exp (2 * Rk * t)) :
    deriv (fun t ↦ th / ((-a) + 2 * kap * k ^ 2) + (S0 - th / ((-a) + 2 * kap * k ^ 2)) * exp (2 * ((-M) * k ^ 2 * ((-a) + 2 * kap * k ^ 2)) * t)) t = 2 * Rk * Sk + 2 * M * th * k ^ 2 := by
  subst eSk eSTk eRk
  have hder : HasDerivAt (fun t ↦ th / ((-a) + 2 * kap * k ^ 2) + (S0 - th / ((-a) + 2 * kap * k ^ 2)) * exp (2 * ((-M) * k ^ 2 * ((-a) + 2 * kap * k ^ 2)) * t)) _ t :=
    (((hasDerivAt_id' _).const_mul (2 * ((-M) * k ^ 2 * ((-a) + 2 * kap * k ^ 2)))).exp.const_mul (S0 - th / ((-a) + 2 * kap * k ^ 2))).const_add (th / ((-a) + 2 * kap * k ^ 2))
  rw [hder.deriv]
  field_simp
  ring

/-- At t = 0 the formula for the structure factor gives the initial value S0. -/
theorem structure_factor_at_time_zero (k M kap a th S0 : ℝ) (hk : 0 < k) (hM : 0 < M) (hkap : 0 < kap) (ha : 0 < a)
    (hth : 0 < th) (hS0 : 0 < S0) (hne : (-a) + 2 * kap * k ^ 2 ≠ 0) :
    th / ((-a) + 2 * kap * k ^ 2) + (S0 - th / ((-a) + 2 * kap * k ^ 2)) * exp (2 * ((-M) * k ^ 2 * ((-a) + 2 * kap * k ^ 2)) * 0) = S0 := by
  norm_num

/-- Three equally spaced readings S₀ = p + q, S₁ = p + q·z and S₂ = p + q·z² give the constant solution p as (S₀·S₂ − S₁²)/(S₀ + S₂ − 2·S₁). Here p, q and z are positive and the denominator is not zero. -/
theorem constant_solution_from_three_readings (z p q : ℝ) (hz : 0 < z) (hp : 0 < p) (hq : 0 < q)
    (hne : p + q + (p + q * z ^ 2) - 2 * (p + q * z) ≠ 0) :
    ((p + q) * (p + q * z ^ 2) - (p + q * z) ^ 2) / (p + q + (p + q * z ^ 2) - 2 * (p + q * z)) = p := by
  grind

end StructureFactorOfAnUnstableSolid
